import Mathlib

/-!
# Adhesion of a released cantilever: shape of the unstuck section and barrier to peeling

A linearly elastic cantilever of length L and width w, clamped a gap gs above a rigid flat substrate, adheres to it from x = s to the tip. Here x is the distance from the anchor and s is the unstuck length. With small-slope Euler–Bernoulli bending and no external load, the deflection towards the substrate on 0 ≤ x ≤ s is the cubic u = gs·(3(x/s)² − 2(x/s)³).

Contact lowers the free energy by Γ per unit area. Bending and adhesion energy together are least at the equilibrium unstuck length s*, and lam = L/s*. For lam > 1, the barrier to peeling the beam off, in units of Γ·w·s*, is 1/(3·lam³) + lam − 4/3. The theorems take the cubic and this barrier expression as given.
-/

open Real

namespace AdhesionOfAReleasedCantileverShape

/-- At the contact edge x = s, the cubic deflection equals the gap gs. -/
theorem deflection_at_contact_edge_eq_gap (s gs : ℝ) (hs : 0 < s) (hgs : 0 < gs) :
    gs * (3 * (s / s) ^ 2 - 2 * (s / s) ^ 3) = gs := by
  field_simp
  ring

/-- For x > 0, the derivative of the cubic deflection with respect to x is (6·gs/s)·(x/s)·(1 − x/s). -/
theorem slope_of_cubic_deflection (x s gs : ℝ) (hx : 0 < x) (hs : 0 < s) (hgs : 0 < gs) :
    deriv (fun x ↦ gs * (3 * (x / s) ^ 2 - 2 * (x / s) ^ 3)) x = 6 * gs / s * (x / s) * (1 - x / s) := by
  have hder : HasDerivAt (fun x ↦ gs * (3 * (x / s) ^ 2 - 2 * (x / s) ^ 3)) _ x :=
    (((((hasDerivAt_id' _).div_const s).fun_pow 2).const_mul 3).fun_sub ((((hasDerivAt_id' _).div_const s).fun_pow 3).const_mul 2)).const_mul gs
  rw [hder.deriv]
  ring

/-- For the cubic deflection u and x > 0, the clearance gs − u between beam and substrate equals gs·(1 − x/s)²·(1 + 2x/s). -/
theorem clearance_under_beam_factored (x s gs u : ℝ) (hx : 0 < x) (hs : 0 < s) (hgs : 0 < gs)
    (eu : u = gs * (3 * (x / s) ^ 2 - 2 * (x / s) ^ 3)) :
    gs - u = gs * (1 - x / s) ^ 2 * (1 + 2 * x / s) := by
  subst eu
  ring

/-- For lam > 0, the expression 1/(3·lam³) + lam − 4/3 for the dimensionless peeling barrier equals (lam − 1)²·(3·lam² + 2·lam + 1)/(3·lam³). -/
theorem peeling_barrier_factored (lam : ℝ) (hlam : 0 < lam) :
    1 / (3 * lam ^ 3) + lam - 4 / 3 = (lam - 1) ^ 2 * (3 * lam ^ 2 + 2 * lam + 1) / (3 * lam ^ 3) := by
  field_simp
  ring

/-- At the middle of the unstuck section, x = s/2, the slope of the cubic deflection is 3·gs/(2s). -/
theorem slope_at_middle_of_unstuck_section (s gs : ℝ) (hs : 0 < s) (hgs : 0 < gs) :
    deriv (fun x ↦ gs * (3 * (x / s) ^ 2 - 2 * (x / s) ^ 3)) (s / 2) = 3 * gs / (2 * s) := by
  have hder : HasDerivAt (fun x ↦ gs * (3 * (x / s) ^ 2 - 2 * (x / s) ^ 3)) _ (s / 2) :=
    (((((hasDerivAt_id' _).div_const s).fun_pow 2).const_mul 3).fun_sub ((((hasDerivAt_id' _).div_const s).fun_pow 3).const_mul 2)).const_mul gs
  rw [hder.deriv]
  field_simp
  ring

end AdhesionOfAReleasedCantileverShape
